import Mathlib

/-!
# Release and capture of silicon interstitials at a sheet of defects

Defects in a thin sheet at depth rd in a silicon-type crystal store self-interstitials. The surface absorbs every free interstitial that reaches it. Each stored interstitial is a site that captures free ones within the distance aa and releases interstitials at the rate (D/aa²) exp(−Eb/kT), with diffusion coefficient D = D0 exp(−Em/kT), binding energy Eb and migration energy Em.

For capture by one site, r is the distance from its centre, cs the free-interstitial concentration far away, and dd is D.

For the defect lifetime, 4π aa³ rd nn exp((e1 + e2) bb)/dd, nn is the initial number of stored interstitials per area, e1 is Eb, e2 is Em, bb is 1/kT, and dd is D0.

For the concentration at the sheet, mm is the current number of stored interstitials per area, e1 is Eb/kT, dd is D, and a released interstitial escapes to the surface with probability 1/(1 + 4π aa rd mm).
-/

open Real

namespace ReleaseAndCaptureOfSiliconInterstitials

/-- For the concentration profile cs (1 − aa/r) around a site, the inward diffusion current through a sphere of any radius r > 0 is 4π aa dd cs. -/
theorem inward_current_eq_capture_rate (r dd cs aa : ℝ) (hr : 0 < r) (hdd : 0 < dd) (hcs : 0 < cs) (haa : 0 < aa) :
    4 * π * r ^ 2 * dd * deriv (fun r ↦ cs * (1 - aa / r)) r = 4 * π * aa * dd * cs := by
  have hder : HasDerivAt (fun r ↦ cs * (1 - aa / r)) _ r :=
    (((hasDerivAt_const _ aa).fun_div (hasDerivAt_id' _) (by positivity)).const_sub 1).const_mul cs
  rw [hder.deriv]
  field_simp
  ring

/-- The derivative of the logarithm of the defect lifetime with respect to 1/kT is the sum of the binding energy and the migration energy. -/
theorem deriv_log_lifetime_eq_binding_add_migration (dd aa rd nn e1 e2 bb : ℝ) (hdd : 0 < dd) (haa : 0 < aa) (hrd : 0 < rd) (hnn : 0 < nn)
    (he1 : 0 < e1) (he2 : 0 < e2) (hbb : 0 < bb) :
    deriv (fun bb ↦ log (4 * π * aa ^ 3 * rd * nn * exp ((e1 + e2) * bb) / dd)) bb = e1 + e2 := by
  have hder : HasDerivAt (fun bb ↦ log (4 * π * aa ^ 3 * rd * nn * exp ((e1 + e2) * bb) / dd)) _ bb :=
    ((((hasDerivAt_id' _).const_mul (e1 + e2)).exp.const_mul (4 * π * aa ^ 3 * rd * nn)).div_const dd).log (by positivity)
  rw [hder.deriv]
  field_simp

/-- The net evaporation rate per area, multiplied by the depth and divided by the diffusion coefficient, equals exp(−e1)/(4π aa³), the concentration at which capture and release balance, times the recapture probability 4π aa rd mm/(1 + 4π aa rd mm). -/
theorem sheet_concentration_from_evaporation_rate (dd aa rd mm e1 : ℝ) (hdd : 0 < dd) (haa : 0 < aa) (hrd : 0 < rd) (hmm : 0 < mm)
    (he1 : 0 < e1) :
    dd / aa ^ 2 * exp (-e1) * mm / (1 + 4 * π * aa * rd * mm) * rd / dd = exp (-e1) / (4 * π * aa ^ 3) * 4 * π * aa * rd * mm / (1 + 4 * π * aa * rd * mm) := by
  field_simp

end ReleaseAndCaptureOfSiliconInterstitials
